import Mathlib

/-!
# Trap occupancy and carrier generation through a single trap level

Traps with a single energy level E_t in a semiconductor exchange electrons and holes with the bands. Free carriers obey Boltzmann statistics, and the trap degeneracy factor is absorbed into E_t. The densities of electrons, holes and traps are n, p and Nt; ns is the intrinsic carrier density. With E_i the intrinsic level and E_F the equilibrium Fermi level, z = (E_t − E_i)/kT and y = (E_F − E_i)/kT, both taken as positive. The capture coefficients are c1 for electrons and c2 for holes. An occupied trap emits its electron at the rate c1·n1, and an empty trap emits a hole at the rate c2·p1, where n1 = ns·exp(z) and p1 = ns·exp(−z). The fraction of traps occupied by an electron in steady state is ft.
-/

open Real

namespace TrapOccupancyAndCarrierGenerationThrough

/-- In thermal equilibrium, the electron density times the ratio of empty to occupied traps equals n1, whatever the position of the Fermi level above the intrinsic level. -/
theorem equilibrium_electron_density_times_empty_to_occupied_ratio_eq_n1 (ns z y n1 : ℝ) (hns : 0 < ns) (hz : 0 < z) (hy : 0 < y) (en1 : n1 = ns * exp z) :
    ns * exp y * (1 - 1 / (1 + exp (z - y))) * (1 + exp (z - y)) = n1 := by
  subst en1
  simp only [Real.exp_add, Real.exp_sub, Real.exp_neg]
  field_simp
  ring

/-- At the trap occupancy ft, the net capture rate of electrons per trap equals the net capture rate of holes per trap. -/
theorem net_electron_capture_eq_net_hole_capture (c1 c2 n p ns z n1 p1 ft : ℝ) (hc1 : 0 < c1) (hc2 : 0 < c2) (hn : 0 < n) (hp : 0 < p)
    (hns : 0 < ns) (hz : 0 < z) (en1 : n1 = ns * exp z) (ep1 : p1 = ns * exp (-z))
    (eft : ft = (c1 * n + c2 * p1) / (c1 * (n + n1) + c2 * (p + p1))) :
    c1 * n * (1 - ft) - c1 * n1 * ft = c2 * p * ft - c2 * p1 * (1 - ft) := by
  subst eft ep1 en1
  field_simp
  ring

/-- At the trap occupancy ft, the net electron capture rate per volume equals the Shockley–Read–Hall rate, with the capture lifetimes 1/(c1·Nt) for electrons and 1/(c2·Nt) for holes. -/
theorem net_electron_capture_eq_shockley_read_hall_rate (c1 c2 n p Nt ns z n1 p1 ft : ℝ) (hc1 : 0 < c1) (hc2 : 0 < c2) (hn : 0 < n) (hp : 0 < p)
    (hNt : 0 < Nt) (hns : 0 < ns) (hz : 0 < z) (en1 : n1 = ns * exp z)
    (ep1 : p1 = ns * exp (-z))
    (eft : ft = (c1 * n + c2 * p1) / (c1 * (n + n1) + c2 * (p + p1))) :
    Nt * c1 * (n * (1 - ft) - n1 * ft) = (n * p - ns ^ 2) / ((n + n1) / (c2 * Nt) + (p + p1) / (c1 * Nt)) := by
  subst eft ep1 en1
  simp only [Real.exp_add, Real.exp_sub, Real.exp_neg]
  field_simp
  ring

/-- With the free-carrier densities set to zero in the steady-state occupancy and the rate, the net electron emission rate per volume equals the intrinsic density divided by the generation lifetime exp(z)/(c2·Nt) + exp(−z)/(c1·Nt). -/
theorem generation_rate_without_free_carriers (c1 c2 Nt ns z : ℝ) (hc1 : 0 < c1) (hc2 : 0 < c2) (hNt : 0 < Nt) (hns : 0 < ns)
    (hz : 0 < z) (hne : c1 * (0 + ns * exp z) + c2 * (0 + ns * exp (-z)) ≠ 0) :
    Nt * c1 * (ns * exp z * ((c1 * 0 + c2 * (ns * exp (-z))) / (c1 * (0 + ns * exp z) + c2 * (0 + ns * exp (-z)))) - 0 * (1 - (c1 * 0 + c2 * (ns * exp (-z))) / (c1 * (0 + ns * exp z) + c2 * (0 + ns * exp (-z))))) = ns / (exp z / (c2 * Nt) + exp (-z) / (c1 * Nt)) := by
  simp only [Real.exp_add, Real.exp_sub, Real.exp_neg]
  field_simp
  ring

end TrapOccupancyAndCarrierGenerationThrough
